import Mathlib

/-!
# Reciprocity of nuclear stopping, its separation from electronic stopping, and a cut-off Coulomb potential

Atoms of masses m1, m2 (boron, silicon) slow down in each other at equal speed vs, through classical elastic binary collisions with free atoms at rest. ms is the reduced mass; ws1, ws2 are the mass fractions. The nuclear stopping cross-sections are ws1·qs (1 in 2) and ws2·qs (2 in 1), where qs = ms·vs²·σ and σ is the transport cross-section. Each total adds an electronic term, assumed either common (es) or ka·vs and kb·vs respectively; lam is a constant shift of qs/vs.

The model potential is κ(1/r − 1/aa) inside the screening radius aa and zero outside. With E the centre-of-mass energy and ps the impact parameter, ds = κ/E, ep = aa/ds, gfun = 4·ep·(1 + ep) and xi = aa/r; x and xr both denote ps/aa. θ is the centre-of-mass deflection angle.
-/

open Real

namespace ReciprocityOfNuclearStoppingItsSeparation

/-- The mass factor ms²/m2 in the energy transferred from projectile 1 to target atom 2 equals the mass fraction of atom 1 times the reduced mass. -/
theorem energy_transfer_mass_factor_one_in_two (m1 m2 ms ws1 : ℝ) (hm1 : 0 < m1) (hm2 : 0 < m2) (ems : ms = m1 * m2 / (m1 + m2))
    (ews1 : ws1 = m1 / (m1 + m2)) :
    ms ^ 2 / m2 = ws1 * ms := by
  subst ews1 ems
  field_simp

/-- The mass factor ms²/m1 in the energy transferred from projectile 2 to target atom 1 equals the mass fraction of atom 2 times the reduced mass. -/
theorem energy_transfer_mass_factor_two_in_one (m1 m2 ms ws2 : ℝ) (hm1 : 0 < m1) (hm2 : 0 < m2) (ems : ms = m1 * m2 / (m1 + m2))
    (ews2 : ws2 = m2 / (m1 + m2)) :
    ms ^ 2 / m1 = ws2 * ms := by
  subst ews2 ems
  field_simp

/-- With a common electronic term es, the ratio of the total for 1 in 2 to the total for 2 in 1, minus m1/m2, equals (ws2 − ws1)·es divided by the product of ws2 and the total for 2 in 1. -/
theorem total_stopping_ratio_minus_mass_ratio (m1 m2 qs es ws1 ws2 : ℝ) (hm1 : 0 < m1) (hm2 : 0 < m2) (hqs : 0 < qs) (hes : 0 < es)
    (ews1 : ws1 = m1 / (m1 + m2)) (ews2 : ws2 = m2 / (m1 + m2)) :
    (ws1 * qs + es) / (ws2 * qs + es) - m1 / m2 = (ws2 - ws1) * es / (ws2 * (ws2 * qs + es)) := by
  subst ews2 ews1
  field_simp
  ring

/-- Inside the screening radius, the radicand of the deflection integral equals a term independent of xi minus the square of x·xi + 1/(2·ep·x). -/
theorem deflection_radicand_completed_square (x ep xi gfun : ℝ) (hx : 0 < x) (hep : 0 < ep) (hxi : 0 < xi)
    (egfun : gfun = 4 * ep * (1 + ep)) :
    1 + (1 - xi) / ep - x ^ 2 * xi ^ 2 = (1 + gfun * x ^ 2) / (4 * ep ^ 2 * x ^ 2) - (x * xi + 1 / (2 * ep * x)) ^ 2 := by
  subst egfun
  field_simp
  ring

/-- One minus the square of (1 + 2·ep·xr²)/√(1 + gfun·xr²), the cosine of the angle that the region inside the screening radius contributes to the deflection integral, equals 4·ep²·xr²·(1 − xr²)/(1 + gfun·xr²). -/
theorem one_minus_cosine_squared_of_inner_angle (ep xr gfun : ℝ) (hep : 0 < ep) (hxr : 0 < xr) (egfun : gfun = 4 * ep * (1 + ep)) :
    1 - (1 + 2 * ep * xr ^ 2) ^ 2 / (1 + gfun * xr ^ 2) = 4 * ep ^ 2 * xr ^ 2 * (1 - xr ^ 2) / (1 + gfun * xr ^ 2) := by
  subst egfun
  field_simp
  ring

/-- The expression (1 − x²)/(1 + gfun·x²) for sin²(θ/2), with x = ps/aa and ep = aa/ds inserted, equals (1 − ps²/aa²)/(1 + 4·(ps/ds)²·(1 + ds/aa)). -/
theorem half_angle_expression_in_impact_parameter (ps aa ds : ℝ) (hps : 0 < ps) (haa : 0 < aa) (hds : 0 < ds) :
    (1 - (ps / aa) ^ 2) / (1 + 4 * (aa / ds) * (1 + aa / ds) * (ps / aa) ^ 2) = (1 - ps ^ 2 / aa ^ 2) / (1 + 4 * (ps / ds) ^ 2 * (1 + ds / aa)) := by
  field_simp
  ring

/-- For unequal masses and electronic terms ka·vs and kb·vs, the total for 2 in 1 minus the total for 1 in 2, divided by ws2 − ws1, equals the sum qs of the nuclear cross-sections plus (kb − ka)·vs/(ws2 − ws1). -/
theorem apparent_nuclear_sum_with_separate_electronic_terms (m1 m2 vs qs ka kb ws1 ws2 : ℝ) (hm1 : 0 < m1) (hm2 : 0 < m2) (hvs : 0 < vs)
    (hqs : 0 < qs) (hka : 0 < ka) (hkb : 0 < kb) (hne : ws2 - ws1 ≠ 0)
    (ews1 : ws1 = m1 / (m1 + m2)) (ews2 : ws2 = m2 / (m1 + m2)) :
    (ws2 * qs + kb * vs - (ws1 * qs + ka * vs)) / (ws2 - ws1) = qs + (kb - ka) * vs / (ws2 - ws1) := by
  subst ews2 ews1
  grind

/-- For unequal masses and electronic terms ka·vs and kb·vs, the combination of the totals that would extract a common electronic term gives the speed vs times (ws2·ka − ws1·kb)/(ws2 − ws1). -/
theorem apparent_electronic_term_proportional_to_speed (m1 m2 vs qs ka kb ws1 ws2 : ℝ) (hm1 : 0 < m1) (hm2 : 0 < m2) (hvs : 0 < vs)
    (hqs : 0 < qs) (hka : 0 < ka) (hkb : 0 < kb) (hne : ws2 - ws1 ≠ 0)
    (ews1 : ws1 = m1 / (m1 + m2)) (ews2 : ws2 = m2 / (m1 + m2)) :
    (ws2 * (ws1 * qs + ka * vs) - ws1 * (ws2 * qs + kb * vs)) / (ws2 - ws1) = (ws2 * ka - ws1 * kb) * vs / (ws2 - ws1) := by
  subst ews2 ews1
  ring

/-- The total stopping cross-section for 1 in 2 is unchanged when qs is raised by lam·vs and the electronic coefficient ka is lowered by ws1·lam. -/
theorem total_one_in_two_invariant_under_compensating_shift (m1 m2 vs qs ka lam ws1 : ℝ) (hm1 : 0 < m1) (hm2 : 0 < m2) (hvs : 0 < vs) (hqs : 0 < qs)
    (hka : 0 < ka) (hlam : 0 < lam) (ews1 : ws1 = m1 / (m1 + m2)) :
    ws1 * (qs + lam * vs) + (ka - ws1 * lam) * vs = ws1 * qs + ka * vs := by
  subst ews1
  ring

end ReciprocityOfNuclearStoppingItsSeparation
